import Mathlib

/-!
# Perpendicular macrospin under a transverse damping-like spin torque

A perpendicular macrospin with unit magnetisation (x, y, z) and anisotropy field H_k feels a constant damping-like spin torque of amplitude H_DL, polarised along y, without applied field, field-like torque or noise. Here hh = H_k/H_DL, al is the Gilbert damping, and t is time in units of (1+al²)/(γμ₀H_DL), with γ the gyromagnetic ratio. The premise is the Landau–Lifshitz–Gilbert equation, whose right-hand sides are gx, gy, gz:

dx/dt = gx = −x·y − hh·y·z − al·z − al·hh·x·z²,
dy/dt = gy = 1 − y² + hh·x·z − al·hh·y·z²,
dz/dt = gz = −y·z + al·x + al·hh·z·(1−z²).

For undamped motion starting from (0, 0, 1), the variable s = −ln(z) obeys ds/dt = y. Xs and Zs are the x and z components as functions of s, and f(s) = (1+hh²s²)·exp(−2s) equals Xs²+Zs² = 1−y².
-/

open Real

namespace PerpendicularMacrospinUnderATransverseDamping

/-- At the initial state (0, 0, 1), the right-hand side of the x equation equals −al. -/
theorem initial_x_rate_eq_neg_damping (hh al : ℝ) (hhh : 0 < hh) (hal : 0 < al) :
    (-0) * 0 - hh * 0 * 1 - al * 1 - al * hh * 0 * 1 ^ 2 = -al := by
  ring

/-- At the initial state (0, 0, 1), the right-hand side of the equation for y, the projection on the spin polarisation, equals 1 for any positive hh and al. -/
theorem initial_y_rate_eq_one (hh al : ℝ) (hhh : 0 < hh) (hal : 0 < al) :
    1 - 0 ^ 2 + hh * 0 * 1 - al * hh * 0 * 1 ^ 2 = 1 := by
  ring

/-- With hh = 0, the spiral x = −sin(al·t)/cosh t, y = tanh t, z = cos(al·t)/cosh t satisfies the z equation of motion for t > 0. -/
theorem spiral_satisfies_z_equation_without_anisotropy (al t : ℝ) (hal : 0 < al) (ht : 0 < t) :
    deriv (fun t ↦ cos (al * t) / cosh t) t = (-tanh t) * (cos (al * t) / cosh t) + al * ((-sin (al * t)) / cosh t) + al * 0 * (cos (al * t) / cosh t) * (1 - (cos (al * t) / cosh t) ^ 2) := by
  have hder : HasDerivAt (fun t ↦ cos (al * t) / cosh t) _ t :=
    ((hasDerivAt_id' _).const_mul al).cos.fun_div (hasDerivAt_id' _).cosh (by positivity)
  rw [hder.deriv]
  simp only [Real.sinh_eq, Real.cosh_eq, Real.tanh_eq_sinh_div_cosh]
  field_simp
  ring

/-- Without damping, and with ds/dt taken to be y, the component Zs = exp(−s) satisfies the z equation of motion. -/
theorem undamped_trajectory_satisfies_z_equation (x y hh s Zs : ℝ) (hhh : 0 < hh) (hs : 0 < s) (eZs : Zs = exp (-s)) :
    deriv (fun s ↦ exp (-s)) s * y = (-y) * Zs + 0 * x + 0 * hh * Zs * (1 - Zs ^ 2) := by
  subst eZs
  have hder : HasDerivAt (fun s ↦ exp (-s)) _ s :=
    (hasDerivAt_id' _).fun_neg.exp
  rw [hder.deriv]
  ring

/-- Without damping, and with ds/dt taken to be y, the components Xs = −hh·s·exp(−s) and Zs = exp(−s) satisfy the x equation of motion. -/
theorem undamped_trajectory_satisfies_x_equation (y hh s Xs Zs : ℝ) (hhh : 0 < hh) (hs : 0 < s) (eXs : Xs = (-hh) * s * exp (-s))
    (eZs : Zs = exp (-s)) :
    deriv (fun s ↦ (-hh) * s * exp (-s)) s * y = (-Xs) * y - hh * y * Zs - 0 * Zs - 0 * hh * Xs * Zs ^ 2 := by
  subst eZs eXs
  have hder : HasDerivAt (fun s ↦ (-hh) * s * exp (-s)) _ s :=
    ((hasDerivAt_id' _).const_mul (-hh)).fun_mul (hasDerivAt_id' _).fun_neg.exp
  rw [hder.deriv]
  ring

/-- For f(s) = (1 + hh²s²)·exp(−2s), the squared magnetisation transverse to the polarisation on the undamped trajectory, −½·df/ds equals exp(−2s)·[1 − hh²·s·(1 − s)]. -/
theorem neg_half_derivative_of_undamped_transverse_square (hh s : ℝ) (hhh : 0 < hh) (hs : 0 < s) :
    (-deriv (fun s ↦ (1 + hh ^ 2 * s ^ 2) * exp ((-2) * s)) s) / 2 = exp ((-2) * s) * (1 - hh ^ 2 * s * (1 - s)) := by
  have hder : HasDerivAt (fun s ↦ (1 + hh ^ 2 * s ^ 2) * exp ((-2) * s)) _ s :=
    ((((hasDerivAt_id' _).fun_pow 2).const_mul (hh ^ 2)).const_add 1).fun_mul ((hasDerivAt_id' _).const_mul (-2)).exp
  rw [hder.deriv]
  ring

/-- Under the half turn about the polarisation axis, (x, y, z) → (−x, y, −z), the right-hand side gx changes sign. -/
theorem x_rate_odd_under_half_turn (x y z hh al gx : ℝ) (hhh : 0 < hh) (hal : 0 < al)
    (egx : gx = (-x) * y - hh * y * z - al * z - al * hh * x * z ^ 2) :
    (-(-x)) * y - hh * y * (-z) - al * (-z) - al * hh * (-x) * (-z) ^ 2 = -gx := by
  subst egx
  ring

/-- Under the half turn (x, y, z) → (−x, y, −z), the right-hand side gy is unchanged. -/
theorem y_rate_invariant_under_half_turn (x y z hh al gy : ℝ) (hhh : 0 < hh) (hal : 0 < al)
    (egy : gy = 1 - y ^ 2 + hh * x * z - al * hh * y * z ^ 2) :
    1 - y ^ 2 + hh * (-x) * (-z) - al * hh * y * (-z) ^ 2 = gy := by
  subst egy
  ring

/-- Under the half turn (x, y, z) → (−x, y, −z), the right-hand side gz changes sign. -/
theorem z_rate_odd_under_half_turn (x y z hh al gz : ℝ) (hhh : 0 < hh) (hal : 0 < al)
    (egz : gz = (-y) * z + al * x + al * hh * z * (1 - z ^ 2)) :
    (-y) * (-z) + al * (-x) + al * hh * (-z) * (1 - (-z) ^ 2) = -gz := by
  subst egz
  ring

end PerpendicularMacrospinUnderATransverseDamping
